import Mathlib

/-!
# Capillary filling of a cylindrical pore by a polymer melt

A Newtonian, incompressible melt is drawn by capillarity into an initially empty, open cylindrical pore. The flow is axial with no wall slip; inertia, gravity, gas back-pressure and extra dissipation at the entrance and meniscus are neglected. Here r is the pore radius, et the viscosity η, g the surface tension γ, cs the cosine of the constant contact angle θ, and tt the time t, all positive. With a parabolic velocity profile, the filled length z obeys dz/dt = γ r cos θ/(4ηz).

In a one-mode model with a unit-mean profile ((n+2)/n)(1 − sⁿ), where s is the distance from the axis divided by r and n is the profile exponent, the filling time is proportional to the drag factor π(n+2)²/n. The parabola, n = 2, has drag factor 8π, so (n+2)²/(8n) is the filling time relative to the parabola's.
-/

open Real

namespace CapillaryFillingOfACylindricalPore

/-- At every positive time, the Lucas–Washburn filled length z = √(γ r cos θ · t/(2η)) has time derivative γ r cos θ/(4ηz). -/
theorem lucas_washburn_length_satisfies_meniscus_speed_equation (r et g cs tt : ℝ) (hr : 0 < r) (het : 0 < et) (hg : 0 < g) (hcs : 0 < cs) (htt : 0 < tt) :
    deriv (fun tt ↦ √(g * r * cs * tt / (2 * et))) tt = g * r * cs / (4 * et * √(g * r * cs * tt / (2 * et))) := by
  have hder : HasDerivAt (fun tt ↦ √(g * r * cs * tt / (2 * et))) _ tt :=
    (((hasDerivAt_id' _).const_mul (g * r * cs)).div_const (2 * et)).sqrt (by positivity)
  rw [hder.deriv]
  ring

/-- For a profile exponent n > 0, the filling-time ratio (n+2)²/(8n) equals 1 plus the excess (n−2)²/(8n). -/
theorem filling_time_ratio_eq_one_add_excess (n : ℝ) (hn : 0 < n) :
    (n + 2) ^ 2 / (8 * n) = 1 + (n - 2) ^ 2 / (8 * n) := by
  field_simp
  ring

end CapillaryFillingOfACylindricalPore
